import Mathlib

/-!
# Closure time of a cylindrical via with a conserved surface accelerator

A film grows inward from the wall of a long cylindrical via with initial radius r₀. The wall moves at speed v₀ + v₁θ, where θ is the coverage by an accelerator and v₀ is the speed of a bare wall. The amount of accelerator on the wall is conserved until θ reaches 1; from then on θ stays at 1 until closure.

Times are in units of r₀/v₀. x is the open radius divided by r₀, q is the initial coverage, and B = v₁q/v₀ is the initial accelerated part of the speed divided by v₀. Tform is the closure time. In the partial fractions, z is the coverage θ and u = v₁/v₀. In the expansion of the inverse speed, u = v₁θ/v₀ is the accelerated part of the speed divided by v₀.
-/

open Real

namespace ClosureTimeOfACylindricalVia

/-- The derivative of the conserved-stage time 1 − x − B ln((1 + B)/(x + B)) with respect to the scaled radius x is −x/(x + B). -/
theorem deriv_conserved_stage_time_wrt_radius (x B : ℝ) (hx : 0 < x) (hB : 0 < B) :
    deriv (fun x ↦ 1 - x - B * log ((1 + B) / (x + B))) x = (-x) / (x + B) := by
  have hder : HasDerivAt (fun x ↦ 1 - x - B * log ((1 + B) / (x + B))) _ x :=
    ((hasDerivAt_id' _).const_sub 1).fun_sub ((((hasDerivAt_const _ (1 + B)).fun_div ((hasDerivAt_id' _).add_const B) (by positivity)).log (by positivity)).const_mul B)
  rw [hder.deriv]
  field_simp
  ring

/-- The expression 1/(z²(1 + uz)), which occurs in the integral for the time over the coverage z, splits into the partial fractions 1/z² − u/z + u²/(1 + uz). -/
theorem coverage_integrand_partial_fractions (u z : ℝ) (hu : 0 < u) (hz : 0 < z) :
    1 / (z ^ 2 * (1 + u * z)) = 1 / z ^ 2 - u / z + u ^ 2 / (1 + u * z) := by
  field_simp
  ring

/-- The duration of the conserved stage and the duration of the saturated stage, q²/(q + B), add up to the closed formula for the closure time. -/
theorem stage_times_add_to_closure_time (B q Tform : ℝ) (hB : 0 < B) (hq : 0 < q)
    (eTform : Tform = 1 - B * (log ((1 + B) / (q + B)) + q / (q + B))) :
    1 - q - B * log ((1 + B) / (q + B)) + q ^ 2 / (q + B) = Tform := by
  subst eTform
  field_simp
  ring

/-- The inverse of the scaled wall speed 1 + u equals 1 − u plus the exact remainder u²/(1 + u). -/
theorem inverse_speed_expansion_with_remainder (u : ℝ) (hu : 0 < u) :
    1 / (1 + u) = 1 - u + u ^ 2 / (1 + u) := by
  field_simp
  ring

/-- At fixed initial coverage q, the derivative of the closure time with respect to B at B = 0 is −(1 + ln(1/q)). -/
theorem deriv_closure_time_wrt_accelerator_strength_at_zero (q : ℝ) (hq : 0 < q) (hne : q + 0 ≠ 0) :
    deriv (fun B ↦ 1 - B * (log ((1 + B) / (q + B)) + q / (q + B))) 0 = -(1 + log (1 / q)) := by
  have hder : HasDerivAt (fun B ↦ 1 - B * (log ((1 + B) / (q + B)) + q / (q + B))) _ 0 :=
    ((hasDerivAt_id' _).fun_mul (((((hasDerivAt_id' _).const_add 1).fun_div ((hasDerivAt_id' _).const_add q) (by positivity)).log (by positivity)).fun_add ((hasDerivAt_const _ q).fun_div ((hasDerivAt_id' _).const_add q) (by positivity)))).const_sub 1
  rw [hder.deriv]
  field_simp
  ring

/-- At fixed B, the derivative of the closure time with respect to the initial coverage q is Bq/(q + B)². -/
theorem deriv_closure_time_wrt_initial_coverage (B q : ℝ) (hB : 0 < B) (hq : 0 < q) :
    deriv (fun q ↦ 1 - B * (log ((1 + B) / (q + B)) + q / (q + B))) q = B * q / (q + B) ^ 2 := by
  have hder : HasDerivAt (fun q ↦ 1 - B * (log ((1 + B) / (q + B)) + q / (q + B))) _ q :=
    (((((hasDerivAt_const _ (1 + B)).fun_div ((hasDerivAt_id' _).add_const B) (by positivity)).log (by positivity)).fun_add ((hasDerivAt_id' _).fun_div ((hasDerivAt_id' _).add_const B) (by positivity))).const_mul B).const_sub 1
  rw [hder.deriv]
  field_simp
  ring

end ClosureTimeOfACylindricalVia
